import Mathlib

/-!
# Silicon transport through SiCl₂: pressure dependence of the conversion and the optimum pressure

Silicon is carried from a hot source to a cooler seed by SiCl₄(g) + Si(s) = 2 SiCl₂(g). The gas is ideal and contains only these two halides, and both zones reach equilibrium with solid silicon at the same total pressure p. The equilibrium constant k = p(SiCl₂)²/p(SiCl₄), formed from the partial pressures, is K₁ at the source and K₂ at the seed, with K₁ > K₂. The conversion x0 = √(k/(k + 4p)) is the fraction of the SiCl₄ fed that has reacted at equilibrium. The silicon yield per mole of SiCl₄ fed is the conversion at the source minus that at the seed. Maximizing it over p gives the optimum pressure P* = K₂q(q + 1)/4, where q = (K₁/K₂)^(1/3). The symbols a and b are the cube roots K₁^(1/3) and K₂^(1/3), so q = a/b.
-/

open Real

namespace SiliconTransportThroughSiclPressureDependence

/-- For positive k and p, the conversion x0 = √(k/(k + 4p)) satisfies p · dx0/dp = −x0(1 − x0²)/2 at fixed k. The left side is the derivative of the conversion with respect to ln p. -/
theorem log_pressure_derivative_of_conversion (k p x0 : ℝ) (hk : 0 < k) (hp : 0 < p) (ex0 : x0 = √(k / (k + 4 * p))) :
    p * deriv (fun p ↦ √(k / (k + 4 * p))) p = (-x0) * (1 - x0 ^ 2) / 2 := by
  subst ex0
  have hder : HasDerivAt (fun p ↦ √(k / (k + 4 * p))) _ p :=
    ((hasDerivAt_const _ k).fun_div (((hasDerivAt_id' _).const_mul 4).const_add k) (by positivity)).sqrt (by positivity)
  rw [hder.deriv]
  grind

/-- For positive a = K₁^(1/3) and b = K₂^(1/3), the expression K₂q(q + 1)/4 for the optimum pressure, with q = a/b, equals the symmetric form ab(a + b)/4. -/
theorem optimum_pressure_expressions_agree (a b : ℝ) (ha : 0 < a) (hb : 0 < b) :
    b ^ 3 * (a / b) * (a / b + 1) / 4 = a * b * (a + b) / 4 := by
  field_simp

end SiliconTransportThroughSiclPressureDependence
